import Mathlib

/-!
# Trap occupancy and ideality factor in a film with exponential band tails

A semiconductor film has exponential tails of electron and hole traps, and free carriers recombine with trapped carriers of the other sign.

An electron trap has occupancy focc and capture coefficients cn for free electrons and cp for free holes, whose densities are nn and pp. Its emission coefficients are cn·n1 for electrons and cp·p1 for holes; n1 and p1 are the free densities with the Fermi level at the trap energy.

In units of kT, ee is the trap energy, and fn and fp are the quasi-Fermi levels of electrons and holes. Here the trap is filled according to fn.

For unequal tails, t is the thermal energy kT, and En and Ep are the characteristic energies of the electron and hole tails. Trapped charge dominates neutrality, so the electron quasi-Fermi level takes the share En/(En + Ep) of a small change in qV, and the hole level the rest.
-/

open Real

namespace TrapOccupancyAndIdealityFactorIn

/-- With the occupancy focc, electron capture and hole emission together balance electron emission and hole capture at the trap. -/
theorem trap_occupancy_satisfies_steady_state (cn cp nn pp n1 p1 focc : ℝ) (hcn : 0 < cn) (hcp : 0 < cp) (hnn : 0 < nn) (hpp : 0 < pp)
    (hn1 : 0 < n1) (hp1 : 0 < p1)
    (efocc : focc = (cn * nn + cp * p1) / (cn * (nn + n1) + cp * (pp + p1))) :
    cn * nn * (1 - focc) - cn * n1 * focc - cp * pp * focc + cp * p1 * (1 - focc) = 0 := by
  subst efocc
  field_simp
  ring

/-- For an electron trap filled according to the electron quasi-Fermi level, the ratio of hole emission to hole capture is exp(-(fn - fp)), whatever the trap energy. -/
theorem hole_emission_to_capture_ratio (ee fn fp : ℝ) :
    exp (fp - ee) * (1 - 1 / (1 + exp (ee - fn))) * (1 + exp (ee - fn)) = exp (-(fn - fp)) := by
  simp only [Real.exp_add, Real.exp_sub, Real.exp_neg]
  field_simp
  ring

/-- For free holes recombining with trapped electrons, the contributions of the two carriers to the inverse ideality factor add up to (Ep + t)/(En + Ep). -/
theorem inverse_ideality_factor_for_unequal_tails (t En Ep : ℝ) (ht : 0 < t) (hEn : 0 < En) (hEp : 0 < Ep) :
    1 - En / (En + Ep) + En / (En + Ep) * t / En = (Ep + t) / (En + Ep) := by
  field_simp
  ring

end TrapOccupancyAndIdealityFactorIn
